import Mathlib

/-!
# Radical density at the mouth and floor of a deep cylindrical hole

Radicals enter a cylindrical hole of diameter d and depth H, much deeper than wide, and fly from surface to surface without meeting in the gas. Each impact on side wall or floor leads to capture with the same small probability s; radicals that are not captured leave diffusely by the cosine law. In the steady state, diffusion with capture gives, to leading order in s in the transport equation and the floor condition, the density at depth z below the mouth, relative to its value just inside the mouth:

(cosh(κ(H − z)) + b sinh(κ(H − z))) / (cosh(κH) + b sinh(κH)).

Here κ = √(3s)/d is the inverse decay length and b = √(3s)/4 comes from capture on the floor. The theorems take this profile as given and evaluate it at z = 0 and z = H.
-/

open Real

namespace RadicalDensityAtTheMouthAnd

/-- At the mouth, z = 0, the relative density profile has the value 1. -/
theorem relative_density_at_mouth_eq_one (H d s : ℝ) (hH : 0 < H) (hd : 0 < d) (hs : 0 < s) :
    (cosh (√(3 * s) / d * (H - 0)) + √(3 * s) / 4 * sinh (√(3 * s) / d * (H - 0))) / (cosh (√(3 * s) / d * H) + √(3 * s) / 4 * sinh (√(3 * s) / d * H)) = 1 := by
  field_simp
  ring

/-- At the floor, z = H, the relative density profile has the value 1 / (cosh p + (√(3s)/4) sinh p), where p = √(3s) H/d. -/
theorem relative_density_at_floor (H d s : ℝ) (hH : 0 < H) (hd : 0 < d) (hs : 0 < s) :
    (cosh (√(3 * s) / d * (H - H)) + √(3 * s) / 4 * sinh (√(3 * s) / d * (H - H))) / (cosh (√(3 * s) / d * H) + √(3 * s) / 4 * sinh (√(3 * s) / d * H)) = 1 / (cosh (√(3 * s) * H / d) + √(3 * s) / 4 * sinh (√(3 * s) * H / d)) := by
  simp
  ring

end RadicalDensityAtTheMouthAnd
